import Mathlib

/-!
# Mixed valence from 4f photoemission areas

A mixed-valent rare-earth site is trivalent, with n 4f electrons, with weight x, and divalent, with n + 1, with weight 1 − x; its valence is 2 + x. For samarium n = 5. Photoemission removes one 4f electron, and every 4f electron is assumed to contribute equally. The multiplet areas from divalent and trivalent sites are then in the ratio (n + 1)(1 − x) : n·x. For samarium, r is this ratio of areas, divalent over trivalent. Its multiplets end in 4f⁵ and 4f⁴; a mislabelled evaluation takes these final configurations for initial ones, divides the areas by 5 and 4 instead of 6 and 5, and reports the valence as 3 plus the resulting 4f⁴ weight. In a simple shell model, N 4f electrons have the energy ep·N + U·N(N − 1)/2, with one-electron energy ep and pair repulsion U.
-/

open Real

namespace MixedValenceFromFPhotoemissionAreas

/-- Inserting the two multiplet areas into the formula for the trivalent weight gives back x. -/
theorem trivalent_weight_recovered_from_area_ratio (x n : ℝ) (hx : 0 < x) (hn : 0 < n)
    (hne : 1 + n * (n + 1) * (1 - x) / ((n + 1) * n * x) ≠ 0) :
    1 / (1 + n * (n + 1) * (1 - x) / ((n + 1) * n * x)) = x := by
  field_simp
  ring

/-- For samarium, the mislabelled evaluation assigns the weight 25x/(24 + x) to 4f⁴. -/
theorem mislabelled_samarium_weight (x : ℝ) (hx : 0 < x) (hne : 6 * (1 - x) / 5 + 5 * x / 4 ≠ 0) :
    5 * x / 4 / (6 * (1 - x) / 5 + 5 * x / 4) = 25 * x / (24 + x) := by
  grind

/-- The mislabelled samarium valence exceeds the correct valence 2 + x by 1 + x(1 − x)/(24 + x). -/
theorem samarium_valence_error_from_mislabelling (x : ℝ) (hx : 0 < x) :
    3 + 25 * x / (24 + x) - (2 + x) = 1 + x * (1 - x) / (24 + x) := by
  field_simp
  ring

/-- For samarium, the trivalent weight is 6/(6 + 5r). Its derivative with respect to r, multiplied by r, is minus the product of the trivalent and divalent weights. -/
theorem samarium_weight_sensitivity_to_area_ratio (r : ℝ) (hr : 0 < r) :
    r * deriv (fun r ↦ 6 / (6 + 5 * r)) r = (-(6 / (6 + 5 * r))) * (1 - 6 / (6 + 5 * r)) := by
  have hder : HasDerivAt (fun r ↦ 6 / (6 + 5 * r)) _ r :=
    (hasDerivAt_const _ 6).fun_div (((hasDerivAt_id' _).const_mul 5).const_add 6) (by positivity)
  rw [hder.deriv]
  field_simp
  ring

/-- In the shell model with positive ep and U, the binding energy for emission from 4f⁵ exceeds that for emission from 4f⁶ by U. -/
theorem samarium_peak_separation_eq_repulsion (U ep : ℝ) (hU : 0 < U) (hep : 0 < ep) :
    ep * 4 + U * 4 * 3 / 2 - 2 * (ep * 5 + U * 5 * 4 / 2) + (ep * 6 + U * 6 * 5 / 2) = U := by
  ring

/-- When the two multiplets have equal areas, the formula for the trivalent weight gives (n + 1)/(2n + 1). -/
theorem trivalent_weight_for_equal_areas (n : ℝ) (hn : 0 < n) :
    1 / (1 + n / (n + 1)) = (n + 1) / (2 * n + 1) := by
  field_simp
  ring

end MixedValenceFromFPhotoemissionAreas
